import Mathlib

/-!
# Second- and third-law enthalpies of evaporation under pressure and temperature scale errors

A condensed phase evaporates to an ideal monatomic gas in equilibrium with it, at temperature t. For each phase Φ = −(G° − H°(T₀))/t, with T₀ the reference temperature; ΔΦ is the value for the gas minus that for the condensed phase. It is taken in the form ΔΦ/R = ka + kb·ln t + kc/t, with positive constants ka, kb, kc and t in kelvin. kh is ΔH₀/R, where ΔH₀ is the standard enthalpy of evaporation at T₀. The equilibrium pressure over the standard pressure is then exp(ΔΦ/R − kh/t), and the enthalpy of evaporation at t, divided by R, is kh + t²·d(ΔΦ/R)/dt. ff is the constant ratio of recorded to true pressure. ep is the relative error of the temperature scale: the recorded temperature is t·(1 + ep), while the pressure is correct.
-/

open Real

namespace SecondAndThirdLawEnthalpiesOf

/-- If the recorded pressure is the equilibrium pressure times a constant factor ff, t² times the temperature derivative of its logarithm equals the enthalpy of evaporation at t divided by R, whatever the value of ff. -/
theorem slope_enthalpy_independent_of_pressure_scale_factor (t ff ka kb kc kh : ℝ) (ht : 0 < t) (hff : 0 < ff) (hka : 0 < ka) (hkb : 0 < kb)
    (hkc : 0 < kc) (hkh : 0 < kh) :
    t ^ 2 * deriv (fun t ↦ log (ff * exp (ka + kb * log t + kc / t - kh / t))) t = kh + t ^ 2 * deriv (fun t ↦ ka + kb * log t + kc / t) t := by
  have hder1 : HasDerivAt (fun t ↦ log (ff * exp (ka + kb * log t + kc / t - kh / t))) _ t :=
    (((((((hasDerivAt_id' _).log (by positivity)).const_mul kb).const_add ka).fun_add ((hasDerivAt_const _ kc).fun_div (hasDerivAt_id' _) (by positivity))).fun_sub ((hasDerivAt_const _ kh).fun_div (hasDerivAt_id' _) (by positivity))).exp.const_mul ff).log (by positivity)
  have hder2 : HasDerivAt (fun t ↦ ka + kb * log t + kc / t) _ t :=
    ((((hasDerivAt_id' _).log (by positivity)).const_mul kb).const_add ka).fun_add ((hasDerivAt_const _ kc).fun_div (hasDerivAt_id' _) (by positivity))
  rw [hder1.deriv, hder2.deriv]
  field_simp
  ring

/-- The derivative of the third-law enthalpy, divided by R, with respect to the relative temperature error ep at ep = 0 equals the enthalpy of evaporation at t divided by R. -/
theorem third_law_enthalpy_deriv_temperature_scale_error (t ka kb kc kh : ℝ) (ht : 0 < t) (hka : 0 < ka) (hkb : 0 < kb) (hkc : 0 < kc)
    (hkh : 0 < kh) (hne : t * (1 + 0) ≠ 0) :
    deriv (fun ep ↦ t * (1 + ep) * (ka + kb * log (t * (1 + ep)) + kc / (t * (1 + ep)) - (ka + kb * log t + kc / t) + kh / t)) 0 = kh + t ^ 2 * deriv (fun t ↦ ka + kb * log t + kc / t) t := by
  have hder1 : HasDerivAt (fun ep ↦ t * (1 + ep) * (ka + kb * log (t * (1 + ep)) + kc / (t * (1 + ep)) - (ka + kb * log t + kc / t) + kh / t)) _ 0 :=
    (((hasDerivAt_id' _).const_add 1).const_mul t).fun_mul (((((((((hasDerivAt_id' _).const_add 1).const_mul t).log (by positivity)).const_mul kb).const_add ka).fun_add ((hasDerivAt_const _ kc).fun_div (((hasDerivAt_id' _).const_add 1).const_mul t) (by positivity))).sub_const (ka + kb * log t + kc / t)).add_const (kh / t))
  have hder2 : HasDerivAt (fun t ↦ ka + kb * log t + kc / t) _ t :=
    ((((hasDerivAt_id' _).log (by positivity)).const_mul kb).const_add ka).fun_add ((hasDerivAt_const _ kc).fun_div (hasDerivAt_id' _) (by positivity))
  rw [hder1.deriv, hder2.deriv]
  field_simp
  ring

end SecondAndThirdLawEnthalpiesOf
